import Mathlib

/-!
# Stationary points of the second-order gap of a double-dot hybrid qubit

Three electrons in a double quantum dot are modelled by three levels. The singlet level |a⟩, at energy 0, and the triplet level |b⟩, at the splitting S > 0, belong to the charge state (2,1). The level |c⟩ belongs to (1,2), and its energy is the detuning u. Tunnel elements t1 > 0 and t2 > 0 couple |c⟩ to |a⟩ and |b⟩, respectively. For u > S and small tunnel elements, the gap between the two lowest levels is, to second order, W₂(u) = S + t1²/u − t2²/(u − S); this expression is taken as given. Setting its slope to zero gives the roots um = t1·S/(t1 + t2) and up = t1·S/(t1 − t2). For t1 > t2, up exceeds S and is the second-order sweet spot. The root um lies below S, where W₂ does not describe the qubit gap.
-/

open Real

namespace StationaryPointsOfTheSecondOrder

/-- At the detuning um = t1·S/(t1 + t2), the second-order expression W₂ takes the value S + (t1 + t2)²/S. -/
theorem second_order_expression_at_spurious_root (S t1 t2 um : ℝ) (hS : 0 < S) (ht1 : 0 < t1) (ht2 : 0 < t2) (hne : um - S ≠ 0)
    (eum : um = t1 * S / (t1 + t2)) :
    S + t1 ^ 2 / um - t2 ^ 2 / (um - S) = S + (t1 + t2) ^ 2 / S := by
  subst eum
  grind

/-- For t1 ≠ t2, the derivative of W₂ with respect to the detuning is zero at up = t1·S/(t1 − t2). -/
theorem second_order_gap_slope_vanishes_at_sweet_spot (S t1 t2 up : ℝ) (hS : 0 < S) (ht1 : 0 < t1) (ht2 : 0 < t2) (hne : t1 - t2 ≠ 0)
    (hne1 : up ≠ 0) (hne2 : up - S ≠ 0) (eup : up = t1 * S / (t1 - t2)) :
    deriv (fun u ↦ S + t1 ^ 2 / u - t2 ^ 2 / (u - S)) up = 0 := by
  subst eup
  have hder : HasDerivAt (fun u ↦ S + t1 ^ 2 / u - t2 ^ 2 / (u - S)) _ (t1 * S / (t1 - t2)) :=
    (((hasDerivAt_const _ (t1 ^ 2)).fun_div (hasDerivAt_id' _) (by positivity)).const_add S).fun_sub ((hasDerivAt_const _ (t2 ^ 2)).fun_div ((hasDerivAt_id' _).sub_const S) (by positivity))
  rw [hder.deriv]
  grind

/-- For t1 ≠ t2, W₂ takes the value S + (t1 − t2)²/S at the detuning up = t1·S/(t1 − t2). -/
theorem second_order_gap_at_sweet_spot (S t1 t2 up : ℝ) (hS : 0 < S) (ht1 : 0 < t1) (ht2 : 0 < t2) (hne : t1 - t2 ≠ 0)
    (hne1 : up ≠ 0) (hne2 : up - S ≠ 0) (eup : up = t1 * S / (t1 - t2)) :
    S + t1 ^ 2 / up - t2 ^ 2 / (up - S) = S + (t1 - t2) ^ 2 / S := by
  subst eup
  grind

/-- For t1 ≠ t2, the two roots differ in detuning by up − um = 2·t1·t2·S/(t1² − t2²). -/
theorem detuning_difference_between_roots (S t1 t2 um up : ℝ) (hS : 0 < S) (ht1 : 0 < t1) (ht2 : 0 < t2) (hne : t1 - t2 ≠ 0)
    (hne1 : t1 ^ 2 - t2 ^ 2 ≠ 0) (eum : um = t1 * S / (t1 + t2))
    (eup : up = t1 * S / (t1 - t2)) :
    up - um = 2 * t1 * t2 * S / (t1 ^ 2 - t2 ^ 2) := by
  subst eup eum
  field_simp
  ring

end StationaryPointsOfTheSecondOrder
